import Mathlib

/-!
# Widening of a hemispherical saw-damage pit under isotropic etching

An isolated saw-damage pit in a solar wafer is modelled as a hemisphere of initial radius aa > 0 centred on the flat surface. The solid recedes along its normal at one constant speed, independent of orientation, position and damage, and the wafer is not etched through. When the flat surface has receded by the thickness hh > 0, Huygens' construction makes the pit wall part of a concentric sphere of radius aa + hh, so the depth below the new surface stays aa. The rim lies where this sphere meets the new surface, and its radius is rs = √(aa² + 2·aa·hh). The depth-to-width ratio of the pit is therefore A = aa/(2·√(aa² + 2·aa·hh)). The symbol ss stands for hh/(aa + 2·hh), which is the logarithmic sensitivity ∂ln rs/∂ln hh of the rim radius to the removed thickness. log is the natural logarithm.
-/

open Real

namespace WideningOfAHemisphericalSawDamage

/-- The rim radius rs = √(aa² + 2·aa·hh) satisfies rs² + hh² = (aa + hh)², the condition for the sphere of radius aa + hh to meet the plane at distance hh from its centre. -/
theorem rim_radius_satisfies_sphere_plane_intersection (aa hh rs : ℝ) (haa : 0 < aa) (hhh : 0 < hh) (ers : rs = √(aa ^ 2 + 2 * aa * hh)) :
    rs ^ 2 + hh ^ 2 = (aa + hh) ^ 2 := by
  subst ers
  rw [Real.sq_sqrt (by positivity)]
  ring

/-- At fixed initial radius aa, the logarithmic sensitivity of the depth-to-width ratio A to the removed thickness, hh·∂(ln A)/∂hh, equals −ss = −hh/(aa + 2·hh). -/
theorem log_sensitivity_of_depth_to_width_ratio_to_removed_thickness (aa hh ss : ℝ) (haa : 0 < aa) (hhh : 0 < hh) (ess : ss = hh / (aa + 2 * hh)) :
    hh * deriv (fun hh ↦ log (aa / (2 * √(aa ^ 2 + 2 * aa * hh)))) hh = -ss := by
  subst ess
  have hder : HasDerivAt (fun hh ↦ log (aa / (2 * √(aa ^ 2 + 2 * aa * hh)))) _ hh :=
    ((hasDerivAt_const _ aa).fun_div (((((hasDerivAt_id' _).const_mul (2 * aa)).const_add (aa ^ 2)).sqrt (by positivity)).const_mul 2) (by positivity)).log (by positivity)
  rw [hder.deriv]
  field_simp
  rw [Real.sq_sqrt (by positivity)]
  ring

end WideningOfAHemisphericalSawDamage
